import Mathlib

/-!
# The standard quantum limit for a free mass and contractive states

A free mass ms is prepared, and its position is read after a time t; hb is ħ. Initially the position has standard deviation sg, the momentum has variance pv, and their symmetrised covariance is cv = kp·hb/2. Free motion gives the position variance V = sg² + 2·cv·t/ms + pv·t²/ms². For real mu and nu, let A = Δp − (mu + i·nu)Δx, where Δx and Δp are deviations from the means. Positivity of ⟨A†A⟩ gives the Robertson–Schrödinger bound pv ≥ (cv² + hb²/4)/sg². The length el is √(hb·t/ms), and el² is the standard quantum limit for V. States with cv < 0 are called contractive. For a Gaussian packet focused for a time τ, meaning cv = −ms·sg²/τ, rr is sg/√(hb·τ/ms) and ss is t/τ.
-/

open Real

namespace TheStandardQuantumLimitForA

/-- The expression for ⟨A†A⟩ equals the excess of the momentum variance pv over its Robertson–Schrödinger bound, plus sg² times the sum of the squared deviations of mu from cv/sg² and of nu from hb/(2·sg²). -/
theorem positivity_form_completed_square (cv mu nu hb sg pv : ℝ) (hhb : 0 < hb) (hsg : 0 < sg) (hpv : 0 < pv) :
    pv - 2 * mu * cv - nu * hb + (mu ^ 2 + nu ^ 2) * sg ^ 2 = pv - (cv ^ 2 + hb ^ 2 / 4) / sg ^ 2 + sg ^ 2 * ((mu - cv / sg ^ 2) ^ 2 + (nu - hb / (2 * sg ^ 2)) ^ 2) := by
  field_simp
  ring

/-- With the momentum variance set to its Robertson–Schrödinger bound, the position variance at time t equals the square (sg + cv·t/(ms·sg))² plus the spreading term hb²·t²/(4·ms²·sg²). -/
theorem variance_at_minimal_momentum_spread_eq_square_add_spreading (cv t ms hb sg : ℝ) (ht : 0 < t) (hms : 0 < ms) (hhb : 0 < hb) (hsg : 0 < sg) :
    sg ^ 2 + 2 * cv * t / ms + (cv ^ 2 + hb ^ 2 / 4) * t ^ 2 / (sg ^ 2 * ms ^ 2) = (sg + cv * t / (ms * sg)) ^ 2 + hb ^ 2 * t ^ 2 / (4 * ms ^ 2 * sg ^ 2) := by
  field_simp
  ring

/-- The variance bound for zero covariance, sg² + el⁴/(4·sg²), equals the standard quantum limit el² plus the square of sg − el²/(2·sg). -/
theorem uncorrelated_variance_bound_eq_quantum_limit_add_square (sg el : ℝ) (hsg : 0 < sg) (hel : 0 < el) :
    sg ^ 2 + el ^ 4 / (4 * sg ^ 2) = el ^ 2 + (sg - el ^ 2 / (2 * sg)) ^ 2 := by
  field_simp
  ring

/-- With the covariance written as kp·hb/2, the bound on the position variance at time t expands to sg² + kp·hb·t/ms + (1 + kp²)·(hb·t/ms)²/(4·sg²). -/
theorem variance_bound_in_terms_of_scaled_covariance (kp t ms hb sg : ℝ) (ht : 0 < t) (hms : 0 < ms) (hhb : 0 < hb) (hsg : 0 < sg) :
    (sg + kp * hb * t / (2 * ms * sg)) ^ 2 + hb ^ 2 * t ^ 2 / (4 * ms ^ 2 * sg ^ 2) = sg ^ 2 + kp * hb * t / ms + (1 + kp ^ 2) * (hb * t / ms) ^ 2 / (4 * sg ^ 2) := by
  field_simp
  ring

/-- The expression sg² + 9·el⁴/(4·sg²), which is the final position variance of a packet prepared as the real Hermite function of order one, equals 3·el² plus the square of sg − 3·el²/(2·sg). -/
theorem first_hermite_variance_eq_three_quantum_limits_add_square (sg el : ℝ) (hsg : 0 < sg) (hel : 0 < el) :
    sg ^ 2 + 9 * el ^ 4 / (4 * sg ^ 2) = 3 * el ^ 2 + (sg - 3 * el ^ 2 / (2 * sg)) ^ 2 := by
  field_simp
  ring

/-- In units of hb·τ/ms, the focused Gaussian has position variance rr²·(1 − ss)² + ss²/(4·rr²), and the standard quantum limit at the reading time is ss. The variance minus the limit, multiplied by 4·rr², is the product of the two factors (2·rr² ± 2·rr + 1)·ss − 2·rr². -/
theorem focused_variance_minus_quantum_limit_factorises (rr ss : ℝ) (hrr : 0 < rr) (hss : 0 < ss) :
    4 * rr ^ 2 * (rr ^ 2 * (1 - ss) ^ 2 + ss ^ 2 / (4 * rr ^ 2) - ss) = ((2 * rr ^ 2 + 2 * rr + 1) * ss - 2 * rr ^ 2) * ((2 * rr ^ 2 - 2 * rr + 1) * ss - 2 * rr ^ 2) := by
  field_simp
  ring

end TheStandardQuantumLimitForA
